import Mathlib

/-!
# Slope of the apparent absorbance of unresolved absorption lines

A spectrometer that does not resolve the lines of a uniform absorbing gas averages the Beer–Lambert transmission exp(−k·u) over its band with normalised weights. Here k is the cross section per molecule and u the column density (number density times path length). The apparent absorbance is minus the natural logarithm of this average.

In a two-level model, rectangular lines of optical depth x = k·u carry the weight w and the gaps are transparent. Tsym = 1 − w + w·exp(−x) is the averaged transmission, and qsym = w·exp(−x)/Tsym is the share of transmitted light on the lines.

In a three-level example, the cross sections 1/5, 1 and 3 carry the weights 1/2, 1/3 and 1/6, with u in reciprocal cross-section units. Z3 is the averaged transmission, and mom1 is the cross section averaged over the transmitted light.
-/

open Real

namespace SlopeOfTheApparentAbsorbanceOf

/-- For rectangular lines with transparent gaps, the derivative of the apparent absorbance −ln(1 − w + w·exp(−x)) with respect to the line optical depth x, at x > 0, equals qsym, the share of the transmitted light that lies on the lines. -/
theorem two_level_absorbance_slope_eq_transmitted_share_on_lines (x w Tsym qsym : ℝ) (hx : 0 < x) (hw : 0 < w) (hne : Tsym ≠ 0)
    (eTsym : Tsym = 1 - w + w * exp (-x)) (eqsym : qsym = w * exp (-x) / Tsym) :
    deriv (fun x ↦ -log (1 - w + w * exp (-x))) x = qsym := by
  subst eqsym eTsym
  have hder : HasDerivAt (fun x ↦ -log (1 - w + w * exp (-x))) _ x :=
    ((((hasDerivAt_id' _).fun_neg.exp.const_mul w).const_add (1 - w)).log (by positivity)).fun_neg
  rw [hder.deriv]
  ring

/-- For the spectrum with cross sections 1/5, 1, 3 and weights 1/2, 1/3, 1/6, the derivative of the apparent absorbance with respect to the column density u, at u > 0, equals mom1, the cross section averaged over the transmitted light. -/
theorem three_level_absorbance_slope_eq_transmitted_mean_cross_section (u Z3 mom1 : ℝ) (hu : 0 < u)
    (eZ3 : Z3 = exp ((-u) / 5) / 2 + exp (-u) / 3 + exp ((-3) * u) / 6)
    (emom1 : mom1 = (exp ((-u) / 5) / 10 + exp (-u) / 3 + exp ((-3) * u) / 2) / Z3) :
    deriv (fun u ↦ -log (exp ((-u) / 5) / 2 + exp (-u) / 3 + exp ((-3) * u) / 6)) u = mom1 := by
  subst emom1 eZ3
  have hder : HasDerivAt (fun u ↦ -log (exp ((-u) / 5) / 2 + exp (-u) / 3 + exp ((-3) * u) / 6)) _ u :=
    ((((((hasDerivAt_id' _).fun_neg.div_const 5).exp.div_const 2).fun_add ((hasDerivAt_id' _).fun_neg.exp.div_const 3)).fun_add (((hasDerivAt_id' _).const_mul (-3)).exp.div_const 6)).log (by positivity)).fun_neg
  rw [hder.deriv]
  ring

end SlopeOfTheApparentAbsorbanceOf
